import Mathlib

/-!
# Li⁺H⁻ at infinite separation: moving the H⁻ pair into the Li⁺ core in a Hartree product and in a determinant

Li⁺ and H⁻ have doubly occupied, normalised real orbitals a and b₀ and are infinitely far apart, so their overlap and all 1/R terms vanish. The H⁻ orbital is replaced by b = √(1 − Sg²) b₀ + Sg a, where Sg is the overlap ⟨a|b⟩.

gaa and hBg are the one-electron energies of a and b₀ in the isolated ions, and Ja and JBg are their pair repulsions. Delg = hBg + JBg − gaa − 2 Ja is the H⁻ orbital energy minus the energy of an extra electron placed in a without antisymmetry. EPpath is the energy of the Hartree product of the two fragment determinants. EDpath is the four-electron determinant's energy, written with the orthogonalised orbital (b − Sg a)/√(1 − Sg²).

Both energy expressions are premises. The hypotheses also take Sg, gaa, Ja, hBg and JBg positive, although the physical gaa and hBg are negative; the algebra does not need these signs.
-/

open Real

namespace LiHAtInfiniteSeparationMoving

/-- The Hartree-product energy EPpath differs from the energy of the isolated ions, 2 gaa + Ja + 2 hBg + JBg, by −2 Sg² Delg + Sg⁴ (Ja + JBg). -/
theorem product_energy_change_on_mixing_in_core_orbital (Sg gaa Ja hBg JBg Delg EPpath : ℝ) (hSg : 0 < Sg) (hgaa : 0 < gaa) (hJa : 0 < Ja)
    (hhBg : 0 < hBg) (hJBg : 0 < JBg) (eDelg : Delg = hBg + JBg - gaa - 2 * Ja)
    (eEPpath : EPpath = 2 * gaa + 2 * (Sg ^ 2 * gaa + (1 - Sg ^ 2) * hBg) + Ja + (Sg ^ 4 * Ja + (1 - Sg ^ 2) ^ 2 * JBg) + 4 * (Sg ^ 2 * Ja)) :
    EPpath - (2 * gaa + Ja + 2 * hBg + JBg) = (-2) * Sg ^ 2 * Delg + Sg ^ 4 * (Ja + JBg) := by
  subst eEPpath eDelg
  ring

/-- For Sg² ≠ 1, the expression for the determinant energy EDpath reduces to the energy of the isolated ions, 2 gaa + Ja + 2 hBg + JBg, independent of the overlap Sg. -/
theorem determinant_energy_unchanged_on_mixing_in_core_orbital (Sg gaa Ja hBg JBg EDpath : ℝ) (hSg : 0 < Sg) (hgaa : 0 < gaa) (hJa : 0 < Ja)
    (hhBg : 0 < hBg) (hJBg : 0 < JBg) (hne : 1 - Sg ^ 2 ≠ 0) (hne1 : (1 - Sg ^ 2) ^ 2 ≠ 0)
    (eEDpath : EDpath = 2 * gaa + Ja + 2 * (Sg ^ 2 * gaa + (1 - Sg ^ 2) * hBg - 2 * Sg * (Sg * gaa) + Sg ^ 2 * gaa) / (1 - Sg ^ 2) + (Sg ^ 4 * Ja + (1 - Sg ^ 2) ^ 2 * JBg - 4 * Sg * (Sg ^ 3 * Ja) + Sg ^ 2 * (2 * (Sg ^ 2 * Ja) + 4 * (Sg ^ 2 * Ja)) - 4 * Sg ^ 3 * (Sg * Ja) + Sg ^ 4 * Ja) / (1 - Sg ^ 2) ^ 2 + 4 * (Sg ^ 2 * Ja - 2 * Sg * (Sg * Ja) + Sg ^ 2 * Ja) / (1 - Sg ^ 2) - 2 * (Sg ^ 2 * Ja - 2 * Sg * (Sg * Ja) + Sg ^ 2 * Ja) / (1 - Sg ^ 2)) :
    EDpath = 2 * gaa + Ja + 2 * hBg + JBg := by
  subst eEDpath
  field_simp
  ring

end LiHAtInfiniteSeparationMoving
